import Mathlib

/-!
# Quantised conductance of a ballistic filament with a series resistance

A ballistic filament with x open channels (x > 0, treated as real) has conductance xG₀, where G₀ = 2q²/h (q elementary charge, h Planck's constant). It connects through a reservoir to a linear lead of resistance Rₛ, and s = G₀Rₛ. Conductances are in units of G₀, resistances in units of 1/G₀. Equal currents through filament and lead give the terminal conductance x/(1+xs), taken as given here. At finite temperature x is replaced by y, the sum of the channels' thermal weights; inside the derivative, y is instead the terminal conductance. u is G₀ times the amount by which Rₛ is overestimated.

In an elastic variant, the reservoir becomes a region with Nc channels where electrons keep their energy, lose their phase and spread evenly. The lead transmits the fraction tau of the flux, and each round trip multiplies the flux by (1−tau)(1−x/Nc).
-/

open Real

namespace QuantisedConductanceOfABallisticFilament

/-- With the same lead, the terminal conductances for the thermally weighted channel number y and for x open channels differ by (y − x)/((1 + ys)(1 + xs)). -/
theorem terminal_conductance_difference (x y s : ℝ) (hx : 0 < x) (hy : 0 < y) (hs : 0 < s) :
    y / (1 + y * s) - x / (1 + x * s) = (y - x) / ((1 + y * s) * (1 + x * s)) := by
  field_simp
  ring

/-- In the elastic variant, the closed form of the sum over round trips, x·tau/(1 − (1 − tau)(1 − x/Nc)), equals the transmission x·tau/(tau + (1 − tau)x/Nc), provided the denominators are nonzero. -/
theorem round_trip_transmission_simplified (x Nc tau : ℝ) (hx : 0 < x) (hNc : 0 < Nc) (htau : 0 < tau)
    (hne : 1 - (1 - tau) * (1 - x / Nc) ≠ 0) (hne1 : tau + (1 - tau) * x / Nc ≠ 0) :
    x * tau / (1 - (1 - tau) * (1 - x / Nc)) = x * tau / (tau + (1 - tau) * x / Nc) := by
  ring

/-- In the elastic variant, the reciprocal of the total transmission is the filament resistance 1/x plus a series resistance (1 − tau)/(Nc·tau) that does not depend on x. -/
theorem inverse_transmission_is_series_sum (x Nc tau : ℝ) (hx : 0 < x) (hNc : 0 < Nc) (htau : 0 < tau) :
    (tau + (1 - tau) * x / Nc) / (x * tau) = 1 / x + (1 - tau) / (Nc * tau) := by
  field_simp

/-- In the elastic variant, the resistance 1/(Nc·tau) of the lead alone between two reservoirs is the series resistance (1 − tau)/(Nc·tau) plus the resistance 1/Nc of its channels when fully open. -/
theorem lead_resistance_is_series_plus_open_channel_resistance (Nc tau : ℝ) (hNc : 0 < Nc) (htau : 0 < tau) :
    1 / (Nc * tau) = (1 - tau) / (Nc * tau) + 1 / Nc := by
  field_simp
  ring

/-- The terminal conductance with x open channels lies below the conductance x of the filament alone by x²s/(1 + xs). -/
theorem plateau_shift_due_to_lead (x s : ℝ) (hx : 0 < x) (hs : 0 < s) :
    x - x / (1 + x * s) = x ^ 2 * s / (1 + x * s) := by
  field_simp
  ring

/-- Going from x to x + 1 open channels raises the terminal conductance by 1/((1 + xs)(1 + (x + 1)s)). -/
theorem conductance_step_height (x s : ℝ) (hx : 0 < x) (hs : 0 < s) :
    (x + 1) / (1 + (x + 1) * s) - x / (1 + x * s) = 1 / ((1 + x * s) * (1 + (x + 1) * s)) := by
  field_simp
  ring

/-- The terminal conductance lies below the conductance 1/s of the lead by 1/(s(1 + xs)). -/
theorem gap_to_lead_conductance (x s : ℝ) (hx : 0 < x) (hs : 0 < s) :
    1 / s - x / (1 + x * s) = 1 / (s * (1 + x * s)) := by
  field_simp
  ring

/-- The reciprocal of the step height, (1 + xs)(1 + (x + 1)s), equals (1 + (x + 1/2)s)² − s²/4. -/
theorem inverse_step_height_completed_square (x s : ℝ) (hx : 0 < x) (hs : 0 < s) :
    (1 + x * s) * (1 + (x + 1) * s) = (1 + (x + 1 / 2) * s) ^ 2 - s ^ 2 / 4 := by
  ring

/-- Applied to the terminal conductance g = x/(1 + xs), the correction g/(1 − gs) returns the channel number x. -/
theorem channel_number_recovered_from_terminal_conductance (x s : ℝ) (hx : 0 < x) (hs : 0 < s) (hne : 1 - x / (1 + x * s) * s ≠ 0) :
    x / (1 + x * s) / (1 - x / (1 + x * s) * s) = x := by
  field_simp
  ring

/-- At the terminal conductance g = x/(1 + xs), the derivative of the recovered channel number y/(1 − ys) with respect to the conductance y, multiplied by g/x, equals 1 + xs. This is the first-order factor from a relative error in the conductance to the relative error in the channel number. -/
theorem relative_sensitivity_of_channel_number_to_conductance (x s : ℝ) (hx : 0 < x) (hs : 0 < s) (hne : 1 - x / (1 + x * s) * s ≠ 0) :
    x / (1 + x * s) * deriv (fun y ↦ y / (1 - y * s)) (x / (1 + x * s)) / x = 1 + x * s := by
  have hder : HasDerivAt (fun y ↦ y / (1 - y * s)) _ (x / (1 + x * s)) :=
    (hasDerivAt_id' _).fun_div (((hasDerivAt_id' _).mul_const s).const_sub 1) (by positivity)
  rw [hder.deriv]
  field_simp
  ring

/-- If s + u with u > 0 is subtracted from the terminal resistance (1 + xs)/x in place of s, the reciprocal of the remainder, which is the inferred channel number, equals x/(1 − xu), provided the denominators are nonzero. -/
theorem inferred_channel_number_with_overestimated_lead (x s u : ℝ) (hx : 0 < x) (hs : 0 < s) (hu : 0 < u) (hne : (1 + x * s) / x - (s + u) ≠ 0)
    (hne1 : 1 - x * u ≠ 0) :
    1 / ((1 + x * s) / x - (s + u)) = x / (1 - x * u) := by
  grind

end QuantisedConductanceOfABallisticFilament
